import Mathlib

/-!
# Strain pulse in a suddenly heated metal film

A light pulse instantaneously heats a linear elastic, isotropic metal film, which can strain only along its depth. The temperature profile then stays fixed and decays exponentially with depth. B or Bn is the bulk modulus, G the shear modulus, nu the Poisson ratio, b the linear expansion coefficient, T the local temperature rise and et the total strain along the depth, positive in extension. The longitudinal modulus is B + 4G/3.

For the pulse, z is the depth from the free surface, t the time since heating, v the longitudinal sound velocity and L the depth over which the temperature rise falls by a factor e. Strains are in units of η₀, the strain of zero normal stress at the surface. Before any echo, the strain is exp(−z/L)(1 − exp(−vt/L)/2) plus a travelling part: −exp(−(z − vt)/L)/2 ahead of the front z = vt, +exp((z − vt)/L)/2 behind it.
-/

open Real

namespace StrainPulseInASuddenlyHeated

/-- The derivative of the elastic energy density with respect to the total strain along the depth is the longitudinal modulus times this strain, minus the thermal term 3BbT. -/
theorem normal_stress_from_elastic_energy (G B b T et : ℝ) (hG : 0 < G) (hB : 0 < B) (hb : 0 < b) (hT : 0 < T) (het : 0 < et) :
    deriv (fun et ↦ (B - 2 * G / 3) * (et - 3 * b * T) ^ 2 / 2 + G * ((et - b * T) ^ 2 + 2 * (b * T) ^ 2)) et = (B + 4 * G / 3) * et - 3 * B * b * T := by
  have hder : HasDerivAt (fun et ↦ (B - 2 * G / 3) * (et - 3 * b * T) ^ 2 / 2 + G * ((et - b * T) ^ 2 + 2 * (b * T) ^ 2)) _ et :=
    (((((hasDerivAt_id' _).sub_const (3 * b * T)).fun_pow 2).const_mul (B - 2 * G / 3)).div_const 2).fun_add (((((hasDerivAt_id' _).sub_const (b * T)).fun_pow 2).add_const (2 * (b * T) ^ 2)).const_mul G)
  rw [hder.deriv]
  ring

/-- With the bulk modulus written in terms of the shear modulus and the Poisson ratio ν, three times the bulk modulus divided by the longitudinal modulus equals (1 + ν)/(1 − ν). -/
theorem thermal_strain_factor_from_poisson_ratio (G nu Bn : ℝ) (hG : 0 < G) (hnu : 0 < nu) (hne : 3 * (1 - 2 * nu) ≠ 0)
    (hne1 : Bn + 4 * G / 3 ≠ 0) (hne2 : 1 - nu ≠ 0)
    (eBn : Bn = 2 * G * (1 + nu) / (3 * (1 - 2 * nu))) :
    3 * Bn / (Bn + 4 * G / 3) = (1 + nu) / (1 - nu) := by
  subst eBn
  grind

/-- At time zero, the strain given by the expression ahead of the front is zero at every depth below the surface. -/
theorem initial_strain_eq_zero (z v L : ℝ) (hz : 0 < z) (hv : 0 < v) (hL : 0 < L) :
    exp ((-z) / L) * (1 - exp ((-v) * 0 / L) / 2) - exp ((-(z - v * 0)) / L) / 2 = 0 := by
  simp
  ring

/-- At time zero, the time derivative of the strain expression ahead of the front is zero at every depth below the surface. -/
theorem initial_strain_rate_eq_zero (z v L : ℝ) (hz : 0 < z) (hv : 0 < v) (hL : 0 < L) :
    deriv (fun t ↦ exp ((-z) / L) * (1 - exp ((-v) * t / L) / 2) - exp ((-(z - v * t)) / L) / 2) 0 = 0 := by
  have hder : HasDerivAt (fun t ↦ exp ((-z) / L) * (1 - exp ((-v) * t / L) / 2) - exp ((-(z - v * t)) / L) / 2) _ 0 :=
    ((((((hasDerivAt_id' _).const_mul (-v)).div_const L).exp.div_const 2).const_sub 1).const_mul (exp ((-z) / L))).fun_sub (((((hasDerivAt_id' _).const_mul v).const_sub z).fun_neg.div_const L).exp.div_const 2)
  rw [hder.deriv]
  simp
  ring

/-- At the free surface, the strain equals η₀ at every time after the heating. -/
theorem surface_strain_after_heating (t v L : ℝ) (ht : 0 < t) (hv : 0 < v) (hL : 0 < L) :
    exp ((-0) / L) * (1 - exp ((-v) * t / L) / 2) + exp ((0 - v * t) / L) / 2 = 1 := by
  norm_num

/-- At the front, the strain expression for the region behind it exceeds the one for the region ahead by η₀, at every time after the heating. -/
theorem strain_jump_across_front (t v L : ℝ) (ht : 0 < t) (hv : 0 < v) (hL : 0 < L) :
    exp ((-(v * t)) / L) * (1 - exp ((-v) * t / L) / 2) + exp ((v * t - v * t) / L) / 2 - (exp ((-(v * t)) / L) * (1 - exp ((-v) * t / L) / 2) - exp ((-(v * t - v * t)) / L) / 2) = 1 := by
  norm_num

end StrainPulseInASuddenlyHeated
